import Mathlib

/-!
# Broken bonds and the error of the inverse spin length in a Heisenberg antiferromagnet

Spins of length S, each with z nearest neighbours, form a two-sublattice antiferromagnet with energy J Σ 𝐒ᵢ·𝐒ⱼ, where J > 0 and each bond is counted once. The reference state is the Néel state.

Es is the one-magnon energy at a wavevector where linear spin-wave theory gives Es = z·S·J. Cs is the mean position of the two-magnon Raman band, as an energy. The model for the band is Cs = 2·mm·Es − J, where mm is the mean energy per magnon in the pair created by light, without the attraction between the two magnons, divided by Es. Together these relations give 1/S = z·(2·mm − Cs/Es). The readings Es and Cs have independent standard errors q and p, respectively; z and mm are taken as exact.
-/

open Real

namespace BrokenBondsAndTheErrorOf

/-- Reducing the spin projection by one unit in magnitude on two neighbouring sites of the Néel state changes the SᶻSᶻ bond energies by a total of 2zS − 1, in units of J. The sum consists of 2(z − 1) bonds to other neighbours and the one bond shared by the two sites. -/
theorem ising_cost_of_neighbouring_spin_deviations (S z : ℝ) (hS : 0 < S) (hz : 0 < z) :
    2 * (z - 1) * (S ^ 2 - S * (S - 1)) + (S ^ 2 - (S - 1) ^ 2) = 2 * z * S - 1 := by
  ring

/-- For 1/S = z·(2·mm − Cs/Es), the squared partial derivatives with respect to Es and Cs, weighted with the squared standard errors q² and p², add up to (z/Es)²·(p² + (Cs/Es)²·q²). This is the first-order variance of 1/S. -/
theorem first_order_variance_of_inverse_spin_length (z Es Cs p q mm : ℝ) (hz : 0 < z) (hEs : 0 < Es) (hCs : 0 < Cs) (hp : 0 < p) (hq : 0 < q)
    (hmm : 0 < mm) :
    (deriv (fun Es ↦ z * (2 * mm - Cs / Es)) Es) ^ 2 * q ^ 2 + (deriv (fun Cs ↦ z * (2 * mm - Cs / Es)) Cs) ^ 2 * p ^ 2 = (z / Es) ^ 2 * (p ^ 2 + (Cs / Es) ^ 2 * q ^ 2) := by
  have hder1 : HasDerivAt (fun Es ↦ z * (2 * mm - Cs / Es)) _ Es :=
    (((hasDerivAt_const _ Cs).fun_div (hasDerivAt_id' _) (by positivity)).const_sub (2 * mm)).const_mul z
  have hder2 : HasDerivAt (fun Cs ↦ z * (2 * mm - Cs / Es)) _ Cs :=
    (((hasDerivAt_id' _).div_const Es).const_sub (2 * mm)).const_mul z
  rw [hder1.deriv, hder2.deriv]
  ring

end BrokenBondsAndTheErrorOf
